import Mathlib

/-!
# Linear Transistor Channel with a Gate Breakdown Spot

An n-channel transistor in steady state has a uniform channel of resistance r, whose sheet conductance does not depend on the potential. A breakdown spot in the gate oxide injects the given current g into the channel at the fraction s of the channel length, measured from the source. No current crosses the side edges or flows to the substrate. The source terminal is grounded and the drain terminal is at the voltage v. Without series resistances, Idf is the drain current, positive when it enters the channel from the drain, and Vxf is the channel potential at the position of the spot, averaged over the channel width. With a series resistance a between source terminal and channel and b between channel and drain terminal, the drain current is Iser, with the same sign convention.
-/

open Real

namespace LinearTransistorChannelWithAGate

/-- The power delivered to the width-averaged channel by the drain and by the injected gate current adds up to v²/r + s(1 − s)r g². -/
theorem power_delivered_by_drain_and_gate_current (s r v g Idf Vxf : ℝ) (hs : 0 < s) (hr : 0 < r) (hv : 0 < v) (hg : 0 < g)
    (eIdf : Idf = v / r - s * g) (eVxf : Vxf = s * v + s * (1 - s) * r * g) :
    v * Idf + Vxf * g = v ^ 2 / r + s * (1 - s) * r * g ^ 2 := by
  subst eVxf eIdf
  ring

/-- The width-averaged potential at the spot differs from the drain voltage by (1 − s)(s r g − v). -/
theorem spot_potential_minus_drain_voltage (s r v g Vxf : ℝ) (hs : 0 < s) (hr : 0 < r) (hv : 0 < v) (hg : 0 < g)
    (eVxf : Vxf = s * v + s * (1 - s) * r * g) :
    Vxf - v = (1 - s) * (s * r * g - v) := by
  subst eVxf
  ring

/-- With the drain current Iser = (v − (a + s r)g)/(a + r + b) and the source current Iser + g, the voltage drops across the source resistance, the two channel segments and the drain resistance add up to v. -/
theorem voltage_drops_with_series_resistances_sum_to_drain_voltage (s r v g b a Iser : ℝ) (hs : 0 < s) (hr : 0 < r) (hv : 0 < v) (hg : 0 < g) (hb : 0 < b)
    (ha : 0 < a) (eIser : Iser = (v - (a + s * r) * g) / (a + r + b)) :
    a * (Iser + g) + s * r * (Iser + g) + (1 - s) * r * Iser + b * Iser = v := by
  subst eIser
  field_simp
  ring

end LinearTransistorChannelWithAGate
